import Mathlib

/-!
# Carrier recombination in an irradiated layer of a silicon carbide diode

An ion-irradiated layer in a silicon carbide diode fills −w/2 < x < w/2. The problem is steady and one-dimensional, with high injection (equal electron and hole densities), constant mobilities, the Einstein relations, a constant carrier lifetime tq in the layer and no generation.

Jt is the total current density, positive along +x, nn the electron density, g its derivative with respect to x, and Ef the electric field. mun and mup are the electron and hole mobilities, VT is the thermal voltage k_BT/q, and qs the elementary charge q.

w is the layer thickness, Ds the ambipolar diffusion coefficient and lam = √(Ds·tq) the diffusion length. m0 is the density at both faces; if the faces differ, m1 is the density at −w/2 and m2 that at w/2. Sf is the effective recombination velocity: the pairs lost per unit area and time in the whole layer, divided by m0.
-/

open Real

namespace CarrierRecombinationInAnIrradiatedLayer

/-- With the field expressed through the total current density, the electron current density is the fraction mun/(mun + mup) of the total plus a diffusion term. The diffusion coefficient in that term is the ambipolar one, 2·VT·mun·mup/(mun + mup). -/
theorem electron_current_eq_mobility_share_add_ambipolar_diffusion (g Jt nn mun mup VT qs Ef : ℝ) (hJt : 0 < Jt) (hnn : 0 < nn) (hmun : 0 < mun)
    (hmup : 0 < mup) (hVT : 0 < VT) (hqs : 0 < qs)
    (eEf : Ef = (Jt - qs * VT * (mun - mup) * g) / (qs * (mun + mup) * nn)) :
    qs * mun * nn * Ef + qs * VT * mun * g = mun / (mun + mup) * Jt + qs * 2 * VT * mun * mup / (mun + mup) * g := by
  subst eEf
  field_simp
  ring

/-- The hyperbolic-cosine density profile takes the value m0 at the right face, x = w/2. -/
theorem density_profile_at_right_face (w lam m0 : ℝ) (hw : 0 < w) (hlam : 0 < lam) (hm0 : 0 < m0) :
    m0 * cosh (w / 2 / lam) / cosh (w / (2 * lam)) = m0 := by
  field_simp

/-- The hyperbolic-cosine density profile takes the value m0 at the left face, x = −w/2. -/
theorem density_profile_at_left_face (w lam m0 : ℝ) (hw : 0 < w) (hlam : 0 < lam) (hm0 : 0 < m0) :
    m0 * cosh ((-w) / 2 / lam) / cosh (w / (2 * lam)) = m0 := by
  simp only [Real.sinh_eq, Real.cosh_eq, Real.tanh_eq_sinh_div_cosh]
  field_simp
  ring

/-- For the hyperbolic-cosine profile, the ambipolar diffusion coefficient times the difference between the density slopes at the right and left faces equals Sf·m0, where Sf = (2·Ds/lam)·tanh(w/(2·lam)). -/
theorem diffusive_inflow_eq_recombination_velocity_mul_density (w lam Ds m0 Sf : ℝ) (hw : 0 < w) (hlam : 0 < lam) (hDs : 0 < Ds) (hm0 : 0 < m0)
    (eSf : Sf = 2 * Ds / lam * tanh (w / (2 * lam))) :
    Ds * (deriv (fun x ↦ m0 * cosh (x / lam) / cosh (w / (2 * lam))) (w / 2) - deriv (fun x ↦ m0 * cosh (x / lam) / cosh (w / (2 * lam))) ((-w) / 2)) = Sf * m0 := by
  subst eSf
  have hder1 : HasDerivAt (fun x ↦ m0 * cosh (x / lam) / cosh (w / (2 * lam))) _ (w / 2) :=
    (((hasDerivAt_id' _).div_const lam).cosh.const_mul m0).div_const (cosh (w / (2 * lam)))
  have hder2 : HasDerivAt (fun x ↦ m0 * cosh (x / lam) / cosh (w / (2 * lam))) _ ((-w) / 2) :=
    (((hasDerivAt_id' _).div_const lam).cosh.const_mul m0).div_const (cosh (w / (2 * lam)))
  rw [hder1.deriv, hder2.deriv]
  simp only [Real.sinh_eq, Real.cosh_eq, Real.tanh_eq_sinh_div_cosh]
  field_simp
  ring

/-- For face densities m1 and m2, the profile composed of a hyperbolic cosine and a hyperbolic sine takes the value m2 at the right face, x = w/2. -/
theorem density_profile_at_right_face_of_unequal_densities (w lam m1 m2 : ℝ) (hw : 0 < w) (hlam : 0 < lam) (hm1 : 0 < m1) (hm2 : 0 < m2) :
    (m1 + m2) / (2 * cosh (w / (2 * lam))) * cosh (w / 2 / lam) + (m2 - m1) / (2 * sinh (w / (2 * lam))) * sinh (w / 2 / lam) = m2 := by
  field_simp
  ring

/-- The recombination velocity (2·Ds/lam)·tanh(w/(2·lam)) equals the layer thickness divided by the carrier lifetime, times the factor tanh(u)/u with u = w/(2·lam). -/
theorem recombination_velocity_eq_thickness_div_lifetime_mul_tanh_ratio (w lam Ds Sf tq : ℝ) (hw : 0 < w) (hlam : 0 < lam) (hDs : 0 < Ds)
    (eSf : Sf = 2 * Ds / lam * tanh (w / (2 * lam))) (etq : tq = lam ^ 2 / Ds) :
    Sf = w / tq * tanh (w / (2 * lam)) / (w / (2 * lam)) := by
  subst etq eSf
  field_simp

end CarrierRecombinationInAnIrradiatedLayer
